import Mathlib

/-!
# Isotopic switch in CO methanation: label decay and methane probabilities for two surface pools

CO and H₂ form methane on nickel at steady state, and the carbon isotope of the CO feed is switched. Surface carbon occupies two well-mixed pools, and both isotopes react at equal rates.

Pools in series: carbon passes irreversibly from pool 1 to pool 2 and then to methane, with different first-order constants k1 and k2. The entering carbon changes label abruptly at time zero. At time t afterwards, the old-label fraction is exp(−k1·t) in pool 1 and Fser in pool 2 and in the methane leaving it.

Pools with return: dd is the carbon flow from pool 1 back to gaseous CO, bb that from pool 2 back to pool 1, and rr that from pool 2 to methane. The flow from pool 1 to pool 2 is rr + bb. p1 and p2 are the probabilities that carbon now in pool 1 or 2 next leaves the surface as methane rather than CO.
-/

open Real

namespace IsotopicSwitchInCoMethanationLabel

/-- The two-exponential expression for the old-label fraction of pool 2 has a time derivative equal to k2 times the difference between the old-label fractions of pool 1 and pool 2. -/
theorem series_second_pool_label_balance (t k1 k2 Fser : ℝ) (ht : 0 < t) (hk1 : 0 < k1) (hk2 : 0 < k2) (hne : k2 - k1 ≠ 0)
    (eFser : Fser = (k2 * exp ((-k1) * t) - k1 * exp ((-k2) * t)) / (k2 - k1)) :
    deriv (fun t ↦ (k2 * exp ((-k1) * t) - k1 * exp ((-k2) * t)) / (k2 - k1)) t = k2 * (exp ((-k1) * t) - Fser) := by
  subst eFser
  have hder : HasDerivAt (fun t ↦ (k2 * exp ((-k1) * t) - k1 * exp ((-k2) * t)) / (k2 - k1)) _ t :=
    ((((hasDerivAt_id' _).const_mul (-k1)).exp.const_mul k2).fun_sub (((hasDerivAt_id' _).const_mul (-k2)).exp.const_mul k1)).div_const (k2 - k1)
  rw [hder.deriv]
  field_simp
  ring

/-- The stated expressions for p1 and p2 satisfy the balance for pool 1: its total outflow times p1 equals the flow from pool 1 to pool 2 times p2. -/
theorem pool_one_methane_probability_balance (dd bb rr p1 p2 : ℝ) (hdd : 0 < dd) (hbb : 0 < bb) (hrr : 0 < rr)
    (ep1 : p1 = rr / (dd + rr)) (ep2 : p2 = rr * (dd + rr + bb) / ((rr + bb) * (dd + rr))) :
    p1 * (dd + rr + bb) = (rr + bb) * p2 := by
  subst ep2 ep1
  field_simp

/-- The stated expressions for p1 and p2 satisfy the balance for pool 2: its total outflow times p2 equals the flow to methane plus the flow back to pool 1 times p1. -/
theorem pool_two_methane_probability_balance (dd bb rr p1 p2 : ℝ) (hdd : 0 < dd) (hbb : 0 < bb) (hrr : 0 < rr)
    (ep1 : p1 = rr / (dd + rr)) (ep2 : p2 = rr * (dd + rr + bb) / ((rr + bb) * (dd + rr))) :
    p2 * (rr + bb) = rr + bb * p1 := by
  subst ep2 ep1
  field_simp

end IsotopicSwitchInCoMethanationLabel
